import Mathlib

/-!
# Surface energy of silicon nuclei on silicon nitride

Silicon nuclei sit on silicon nitride in a gas of dichlorosilane and HCl. They are spherical caps with radius of curvature rr and a fixed contact angle θ, and their surface energy γ per area is isotropic.

In the first theorem, u = cos θ and g = γ. Es is the energy of the cap's free surface plus the energy change at its base, which is −g·u per area by Young's law.

In the second theorem, γ is inferred as rr·y·g. Here y = ln(P_f/P_n), where P_f and P_n are the HCl pressures at which flat silicon and the nuclei, respectively, neither grow nor shrink at the same dichlorosilane pressure. The factor g is now kT/Ω, with Boltzmann constant k, temperature T and volume Ω per silicon atom, and is taken as exact. The independent standard errors of rr and y are dr and dy.
-/

open Real

namespace SurfaceEnergyOfSiliconNucleiOn

/-- The free-surface and base contributions to the surface energy of a cap add up to π·rr²·γ·(1 − cos θ)²·(2 + cos θ). -/
theorem cap_surface_energy_eq (rr g u Es : ℝ) (hrr : 0 < rr) (hg : 0 < g)
    (eEs : Es = 2 * π * rr ^ 2 * (1 - u) * g - π * rr ^ 2 * (1 - u ^ 2) * g * u) :
    Es = π * rr ^ 2 * g * (1 - u) ^ 2 * (2 + u) := by
  subst eEs
  ring

/-- The squared first-order error contributions of the radius and of the logarithmic pressure ratio to the inferred surface energy add up to the squared surface energy times the sum of the two squared relative errors. -/
theorem surface_energy_error_propagation (rr g y dr dy : ℝ) (hrr : 0 < rr) (hg : 0 < g) (hy : 0 < y) (hdr : 0 < dr) (hdy : 0 < dy) :
    (deriv (fun rr ↦ rr * y * g) rr * dr) ^ 2 + (deriv (fun y ↦ rr * y * g) y * dy) ^ 2 = (rr * y * g) ^ 2 * ((dr / rr) ^ 2 + (dy / y) ^ 2) := by
  have hder1 : HasDerivAt (fun rr ↦ rr * y * g) _ rr :=
    ((hasDerivAt_id' _).mul_const y).mul_const g
  have hder2 : HasDerivAt (fun y ↦ rr * y * g) _ y :=
    ((hasDerivAt_id' _).const_mul rr).mul_const g
  rw [hder1.deriv, hder2.deriv]
  field_simp

end SurfaceEnergyOfSiliconNucleiOn
